import Mathlib

/-!
# Barrier lowering and phonon backscattering at a Schottky barrier

A classical electron crosses a Schottky barrier with potential energy U(z) = U0 − q·Ef·z − q²/(16π·ep·z) at distance z from the metal. Here q is the elementary charge, ep the semiconductor's permittivity, Ef the uniform field's magnitude and U0 the barrier top without image force. The maximum lies at z = xs, and dUs is the barrier lowering.

Between xs and the metal, one optical-phonon collision is assumed to return the electron. With phonon energy w and thermal energy t = kT, the mean free path is λ = L0·tanh(w/(2t)), where the constant L0 is the mean free path for spontaneous emission alone. The transmitted fraction is exp(−ss), with ss = xs/λ. The current is taken as J ∝ exp(−ss)·exp(dUs/t), so ∂ln J/∂ln Ef = ss/2 + dUs/(2t).

In the survival theorem, x is the distance travelled and L0 stands for any mean free path.
-/

open Real

namespace BarrierLoweringAndPhononBackscatteringAt

/-- At xs = √(q/(16π·ep·Ef)), the potential energy including the image attraction lies below U0 by 2·q·Ef·xs. -/
theorem image_force_barrier_lowering (q ep Ef U0 xs : ℝ) (hq : 0 < q) (hep : 0 < ep) (hEf : 0 < Ef) (hU0 : 0 < U0)
    (exs : xs = √(q / (16 * π * ep * Ef))) :
    U0 - (U0 - q * Ef * xs - q ^ 2 / (16 * π * ep * xs)) = 2 * q * Ef * xs := by
  subst exs
  grind

/-- For a mean free path L0, the derivative of the surviving fraction exp(−x/L0) with respect to the distance travelled x equals minus that fraction divided by L0. -/
theorem surviving_fraction_decay_rate (x L0 : ℝ) (hx : 0 < x) (hL0 : 0 < L0) :
    deriv (fun x ↦ exp ((-x) / L0)) x = (-exp ((-x) / L0)) / L0 := by
  have hder : HasDerivAt (fun x ↦ exp ((-x) / L0)) _ x :=
    ((hasDerivAt_id' _).fun_neg.div_const L0).exp
  rw [hder.deriv]
  ring

/-- The backscattering term ss/2 of the current's field response, divided by the barrier-lowering term dUs/(2t), equals t/(2·q·Ef·λ), where λ = L0·tanh(w/(2t)) is the mean free path. -/
theorem ratio_of_backscattering_to_barrier_lowering_term (q ep Ef w t L0 xs dUs ss : ℝ) (hq : 0 < q) (hep : 0 < ep) (hEf : 0 < Ef) (hw : 0 < w)
    (ht : 0 < t) (hL0 : 0 < L0) (exs : xs = √(q / (16 * π * ep * Ef)))
    (edUs : dUs = 2 * q * Ef * xs) (ess : ss = xs / (L0 * tanh (w / (2 * t)))) :
    ss / 2 / (dUs / (2 * t)) = t / (2 * q * Ef * L0 * tanh (w / (2 * t))) := by
  subst ess edUs exs
  field_simp

end BarrierLoweringAndPhononBackscatteringAt
